import Mathlib

/-!
# Telegraph noise of a spin valve with two resistance states

The thermally active free layer of a spin valve switches between two states whose resistances differ by d. It leaves state 1 at the constant rate 1/t1 and state 2 at 1/t2, so t1 and t2 are the mean dwell times. The occupations are t1/(t1 + t2) and t2/(t1 + t2), and deviations from them relax at the rate 1/t1 + 1/t2. The resistance variance is d²·t1·t2/(t1 + t2)², and its autocovariance decays exponentially at the relaxation rate. Sg is the one-sided spectral density of the resistance noise, whose integral over positive frequencies f is the variance, and w = 2πf is the angular frequency. Where the two dwell times are equal at first, t is their common value, and r is the factor by which the dwell time of state 1 is then multiplied.
-/

open Real

namespace TelegraphNoiseOfASpinValve

/-- The Lorentzian with four times the resistance variance as prefactor and the relaxation rate as width equals the noise spectrum Sg written with the sum of the dwell times. -/
theorem lorentzian_spectrum_eq_dwell_time_form (t1 t2 w d Sg : ℝ) (ht1 : 0 < t1) (ht2 : 0 < t2) (hw : 0 < w) (hd : 0 < d)
    (eSg : Sg = 4 * d ^ 2 / ((t1 + t2) * ((1 / t1 + 1 / t2) ^ 2 + w ^ 2))) :
    4 * d ^ 2 * t1 * t2 / (t1 + t2) ^ 2 * (1 / t1 + 1 / t2) / ((1 / t1 + 1 / t2) ^ 2 + w ^ 2) = Sg := by
  subst eSg
  field_simp
  ring

/-- At zero frequency, the spectral density of the noise equals four times the resistance variance divided by the relaxation rate. -/
theorem zero_frequency_noise_eq_four_variance_over_relaxation_rate (t1 t2 d : ℝ) (ht1 : 0 < t1) (ht2 : 0 < t2) (hd : 0 < d)
    (hne : (t1 + t2) * ((1 / t1 + 1 / t2) ^ 2 + 0 ^ 2) ≠ 0) :
    4 * d ^ 2 / ((t1 + t2) * ((1 / t1 + 1 / t2) ^ 2 + 0 ^ 2)) = 4 * d ^ 2 * t1 * t2 / (t1 + t2) ^ 2 / (1 / t1 + 1 / t2) := by
  field_simp
  ring

/-- If the dwell times are equal at first and that of state 1 alone is multiplied by r, the ratio of new to old noise at zero frequency is 8r²/(1 + r)³. -/
theorem zero_frequency_noise_ratio_of_scaled_dwell_time (d t r : ℝ) (hd : 0 < d) (ht : 0 < t) (hr : 0 < r)
    (hne : 4 * d ^ 2 / ((t + t) * ((1 / t + 1 / t) ^ 2 + 0 ^ 2)) ≠ 0)
    (hne1 : (r * t + t) * ((1 / (r * t) + 1 / t) ^ 2 + 0 ^ 2) ≠ 0)
    (hne2 : (t + t) * ((1 / t + 1 / t) ^ 2 + 0 ^ 2) ≠ 0) :
    4 * d ^ 2 / ((r * t + t) * ((1 / (r * t) + 1 / t) ^ 2 + 0 ^ 2)) / (4 * d ^ 2 / ((t + t) * ((1 / t + 1 / t) ^ 2 + 0 ^ 2))) = 8 * r ^ 2 / (1 + r) ^ 3 := by
  field_simp
  ring

/-- The denominator minus the numerator of the zero-frequency noise ratio 8r²/(1 + r)³ factors into (r − 1)(r² − 4r − 1). -/
theorem noise_ratio_denominator_sub_numerator_factors (r : ℝ) (hr : 0 < r) :
    (1 + r) ^ 3 - 8 * r ^ 2 = (r - 1) * (r ^ 2 - 4 * r - 1) := by
  ring

end TelegraphNoiseOfASpinValve
